import Mathlib

/-!
# Temperature derivatives of conductivity and net Joule heating in a film at fixed current

A model amorphous NbOₓ film lies between equipotential electrodes and carries a current fixed by a source. Its conductivity is assumed to be field-independent and thermally activated, σ = ss·exp(−th/t). Here t is the absolute temperature, ss is the prefactor σ₀, and th is the activation temperature Θ = Eₐ/k_B. The temperature is taken to be uniform, so the electric field is E = js/σ, where js is the current divided by the electrode area. The Joule heating per volume is then js²/σ. The heat loss per volume is hs·(t − tz), where hs is the heat-loss coefficient H and tz is the heat-sink temperature T₀. All these quantities are positive. Derivatives are taken with respect to t, with th, ss, js, hs and tz held constant, and σ′ denotes dσ/dt.
-/

open Real

namespace TemperatureDerivativesOfConductivityAndNet

/-- The temperature derivative of the activated conductivity σ = ss·exp(−th/t) is σ′ = σ·th/t². -/
theorem activated_conductivity_temperature_derivative (t th ss : ℝ) (ht : 0 < t) (hth : 0 < th) (hss : 0 < ss) :
    deriv (fun t ↦ ss * exp ((-th) / t)) t = ss * exp ((-th) / t) * th / t ^ 2 := by
  have hder : HasDerivAt (fun t ↦ ss * exp ((-th) / t)) _ t :=
    ((hasDerivAt_const _ (-th)).fun_div (hasDerivAt_id' _) (by positivity)).exp.const_mul ss
  rw [hder.deriv]
  ring

/-- At fixed current density js, the temperature derivative of the net heating per volume, js²/σ − hs·(t − tz), equals −(E²σ′ + hs), where E = js/σ and σ′ = σ·th/t². -/
theorem net_heating_temperature_derivative_at_fixed_current (t tz th js hs ss : ℝ) (ht : 0 < t) (htz : 0 < tz) (hth : 0 < th) (hjs : 0 < js)
    (hhs : 0 < hs) (hss : 0 < ss) :
    deriv (fun t ↦ js ^ 2 / (ss * exp ((-th) / t)) - hs * (t - tz)) t = -((js / (ss * exp ((-th) / t))) ^ 2 * ss * exp ((-th) / t) * th / t ^ 2 + hs) := by
  have hder : HasDerivAt (fun t ↦ js ^ 2 / (ss * exp ((-th) / t)) - hs * (t - tz)) _ t :=
    ((hasDerivAt_const _ (js ^ 2)).fun_div (((hasDerivAt_const _ (-th)).fun_div (hasDerivAt_id' _) (by positivity)).exp.const_mul ss) (by positivity)).fun_sub (((hasDerivAt_id' _).sub_const tz).const_mul hs)
  rw [hder.deriv]
  ring

end TemperatureDerivativesOfConductivityAndNet
